import Mathlib

/-!
# Steady sliding with rate-and-state friction: the steady state and the linearised ageing law

A slider under normal load Ns is pulled quasistatically through a spring of stiffness ks whose far end moves at speed Vs. At slider speed vv and contact age th, the friction coefficient is μ = μ₀ + aa·ln(vv/Vr) + bb·ln(Vr·th/Ds), and the age changes at the rate g = 1 − vv·th/Ds. Here aa is the direct coefficient, bb the evolution coefficient, Vr the reference speed and Ds the memory distance. The constant μ₀ drops out of derivatives. Differentiating the balance of spring force and friction gives the acceleration (ks·(Vs − vv)/Ns − g·∂μ/∂th)/(∂μ/∂vv).

Steady sliding has vv = Vs and th = Ds/Vs. Write disturbances as vv = Vs·(1 + u) and th = (Ds/Vs)·(1 + w), with dimensionless time τ = Vs·t/Ds. To first order, dw/dτ = J10·u + J11·w, where J10 = Vs·∂g/∂vv and J11 = (Ds/Vs)·∂g/∂th, both evaluated in steady sliding.
-/

open Real

namespace SteadySlidingWithRateAndState

/-- At slider speed Vs and contact age Ds/Vs, the rate of change of the contact age is zero. -/
theorem ageing_rate_vanishes_at_steady_age (Vs Ds : ℝ) (hVs : 0 < Vs) (hDs : 0 < Ds) :
    1 - Vs * (Ds / Vs) / Ds = 0 := by
  field_simp
  ring

/-- When the slider moves at the pulling speed Vs with contact age Ds/Vs, the expression for its acceleration is zero, given that ∂μ/∂vv is nonzero there. -/
theorem acceleration_vanishes_in_steady_sliding (Vs Vr Ds Ns ks aa bb : ℝ) (hVs : 0 < Vs) (hVr : 0 < Vr) (hDs : 0 < Ds) (hNs : 0 < Ns)
    (hks : 0 < ks) (haa : 0 < aa) (hbb : 0 < bb)
    (hne : deriv (fun vv ↦ aa * log (vv / Vr) + bb * log (Vr * (Ds / Vs) / Ds)) Vs ≠ 0) :
    (ks * (Vs - Vs) / Ns - deriv (fun th ↦ aa * log (Vs / Vr) + bb * log (Vr * th / Ds)) (Ds / Vs) * (1 - Vs * (Ds / Vs) / Ds)) / deriv (fun vv ↦ aa * log (vv / Vr) + bb * log (Vr * (Ds / Vs) / Ds)) Vs = 0 := by
  have hder1 : HasDerivAt (fun th ↦ aa * log (Vs / Vr) + bb * log (Vr * th / Ds)) _ (Ds / Vs) :=
    (((((hasDerivAt_id' _).const_mul Vr).div_const Ds).log (by positivity)).const_mul bb).const_add (aa * log (Vs / Vr))
  have hder2 : HasDerivAt (fun vv ↦ aa * log (vv / Vr) + bb * log (Vr * (Ds / Vs) / Ds)) _ Vs :=
    ((((hasDerivAt_id' _).div_const Vr).log (by positivity)).const_mul aa).add_const (bb * log (Vr * (Ds / Vs) / Ds))
  rw [hder1.deriv, hder2.deriv]
  field_simp
  ring

/-- In the ageing law linearised about steady sliding, the coefficient J10 = Vs·∂g/∂vv of the relative speed disturbance equals −1. -/
theorem linearised_ageing_speed_coefficient_eq_neg_one (Vs Ds J10 : ℝ) (hVs : 0 < Vs) (hDs : 0 < Ds)
    (eJ10 : J10 = Vs * deriv (fun vv ↦ 1 - vv * (Ds / Vs) / Ds) Vs) :
    J10 = -1 := by
  subst eJ10
  have hder : HasDerivAt (fun vv ↦ 1 - vv * (Ds / Vs) / Ds) _ Vs :=
    (((hasDerivAt_id' _).mul_const (Ds / Vs)).div_const Ds).const_sub 1
  rw [hder.deriv]
  field_simp

/-- In the ageing law linearised about steady sliding, the coefficient J11 = (Ds/Vs)·∂g/∂th of the relative age disturbance equals −1. -/
theorem linearised_ageing_age_coefficient_eq_neg_one (Vs Ds J11 : ℝ) (hVs : 0 < Vs) (hDs : 0 < Ds)
    (eJ11 : J11 = Ds / Vs * deriv (fun th ↦ 1 - Vs * th / Ds) (Ds / Vs)) :
    J11 = -1 := by
  subst eJ11
  have hder : HasDerivAt (fun th ↦ 1 - Vs * th / Ds) _ (Ds / Vs) :=
    (((hasDerivAt_id' _).const_mul Vs).div_const Ds).const_sub 1
  rw [hder.deriv]
  field_simp

end SteadySlidingWithRateAndState
